import Mathlib

/-!
# Sensitivity of the oxide fraction of a Si(111) surface to contact angles

A small water drop rests at equilibrium on flat, partly oxidized, hydride-terminated Si(111). Oxide and hydride are mixed finely compared with the drop, and each patch has the interfacial tensions of the corresponding uniform surface. Cassie's law, cos a = f·cos p + (1 − f)·cos q, then gives the oxide area fraction f = (cos a − cos q)/(cos p − cos q). Here a is the contact angle on the mixed surface, p the contact angle on uniform oxide and q the contact angle on uniform hydride. All three are measured through the water, in radians, and are positive, with cos p ≠ cos q. The theorems give the partial derivatives of this expression for f with respect to the three angles.
-/

open Real

namespace SensitivityOfTheOxideFractionOf

/-- With both reference angles fixed, the derivative of the oxide fraction with respect to the contact angle a on the mixed surface is −sin a/(cos p − cos q). -/
theorem deriv_oxide_fraction_wrt_mixed_surface_angle (a p q : ℝ) (ha : 0 < a) (hp : 0 < p) (hq : 0 < q) (hne : cos p - cos q ≠ 0) :
    deriv (fun a ↦ (cos a - cos q) / (cos p - cos q)) a = (-sin a) / (cos p - cos q) := by
  have hder : HasDerivAt (fun a ↦ (cos a - cos q) / (cos p - cos q)) _ a :=
    ((hasDerivAt_id' _).cos.sub_const (cos q)).div_const (cos p - cos q)
  rw [hder.deriv]
  ring

/-- With the other two angles fixed, the derivative of the oxide fraction with respect to the oxide reference angle p is (cos a − cos q)·sin p/(cos p − cos q)². This is the oxide fraction times sin p/(cos p − cos q). -/
theorem deriv_oxide_fraction_wrt_oxide_angle (a p q : ℝ) (ha : 0 < a) (hp : 0 < p) (hq : 0 < q) (hne : cos p - cos q ≠ 0)
    (hne1 : (cos p - cos q) ^ 2 ≠ 0) :
    deriv (fun p ↦ (cos a - cos q) / (cos p - cos q)) p = (cos a - cos q) * sin p / (cos p - cos q) ^ 2 := by
  have hder : HasDerivAt (fun p ↦ (cos a - cos q) / (cos p - cos q)) _ p :=
    (hasDerivAt_const _ (cos a - cos q)).fun_div ((hasDerivAt_id' _).cos.sub_const (cos q)) hne
  rw [hder.deriv]
  ring

/-- With the other two angles fixed, the derivative of the oxide fraction with respect to the hydride reference angle q is the hydride fraction 1 − f times sin q/(cos p − cos q). -/
theorem deriv_oxide_fraction_wrt_hydride_angle (a p q : ℝ) (ha : 0 < a) (hp : 0 < p) (hq : 0 < q) (hne : cos p - cos q ≠ 0) :
    deriv (fun q ↦ (cos a - cos q) / (cos p - cos q)) q = (1 - (cos a - cos q) / (cos p - cos q)) * sin q / (cos p - cos q) := by
  have hder : HasDerivAt (fun q ↦ (cos a - cos q) / (cos p - cos q)) _ q :=
    ((hasDerivAt_id' _).cos.const_sub (cos a)).fun_div ((hasDerivAt_id' _).cos.const_sub (cos p)) hne
  rw [hder.deriv]
  field_simp

end SensitivityOfTheOxideFractionOf
